import Mathlib

/-!
# Film growth rate from reflectance maxima under a linear drift

A transparent film grows on a substrate, and its reflectance passes through maxima separated by the thickness H. The real amplitude reflection coefficients are r (ambient to film) and s (film to substrate), and t is the phase added by one passage down and up through the film. The reflectance is (r² + s² + 2rs cos t)/(1 + r²s² + 2rs cos t).

The rate at the last of three maxima is calculated for a growth rate linear in time. The first period is p, the second p(1 + x), and cx is the relative difference of this end rate from the mean rate over the second period.

In a test of the linear rule, d1 and d2 are the mean rates over successive time intervals p and q, for a thickness equal to the cube of the time counted from the end of q.

For timing errors, the maxima lie at 0, p and tc, and e2 is the derivative of the end rate divided by H with respect to tc, at tc = 2p.
-/

open Real

namespace FilmGrowthRateFromReflectanceMaxima

/-- The denominator of the film's reflectance exceeds the numerator by (1 − r²)(1 − s²), whatever the phase t. -/
theorem reflectance_denominator_sub_numerator (t r s : ℝ) (hr : 0 < r) (hs : 0 < s) :
    1 + r ^ 2 * s ^ 2 + 2 * r * s * cos t - (r ^ 2 + s ^ 2 + 2 * r * s * cos t) = (1 - r ^ 2) * (1 - s ^ 2) := by
  ring

/-- If the second period is longer than the first by the fraction x, the linear-drift rate at the last maximum differs from the mean rate over the second period by the relative amount −x(1 + x)/(2 + x). -/
theorem relative_correction_for_linear_drift (p H x cx : ℝ) (hp : 0 < p) (hH : 0 < H) (hx : 0 < x)
    (ecx : cx = (-x) * (1 + x) / (2 + x)) :
    H * (1 / (p * (1 + x)) - 1 / p + 2 / (p + p * (1 + x))) * (p * (1 + x)) / H - 1 = cx := by
  subst ecx
  field_simp
  ring

/-- For a thickness equal to the cube of the time counted from the end of the second interval, in suitable units, the true end rate is zero. It exceeds the end rate given by the linear rule by q(p + q). -/
theorem linear_drift_end_rate_error_for_time_cubed (p q d1 d2 : ℝ) (hp : 0 < p) (hq : 0 < q) (ed1 : d1 = ((p + q) ^ 3 - q ^ 3) / p)
    (ed2 : d2 = q ^ 2) :
    -(d2 + q * (d2 - d1) / (p + q)) = q * (p + q) := by
  subst ed2 ed1
  field_simp
  ring

/-- At equal periods p, the derivative of the linear-drift end rate divided by H, with respect to the time of the last maximum, is −3/(2p²). -/
theorem end_rate_sensitivity_to_last_maximum_time (p e2 : ℝ) (hp : 0 < p) (hne : 2 * p - p ≠ 0) (hne1 : p - 0 ≠ 0) (hne2 : 2 * p - 0 ≠ 0)
    (ee2 : e2 = deriv (fun tc ↦ 1 / (tc - p) - 1 / (p - 0) + 2 / (tc - 0)) (2 * p)) :
    e2 * p ^ 2 = (-3) / 2 := by
  subst ee2
  have hder : HasDerivAt (fun tc ↦ 1 / (tc - p) - 1 / (p - 0) + 2 / (tc - 0)) _ (2 * p) :=
    (((hasDerivAt_const _ 1).fun_div ((hasDerivAt_id' _).sub_const p) (by positivity)).sub_const (1 / (p - 0))).fun_add ((hasDerivAt_const _ 2).fun_div ((hasDerivAt_id' _).sub_const 0) (by positivity))
  rw [hder.deriv]
  field_simp
  ring

end FilmGrowthRateFromReflectanceMaxima
